import Mathlib

/-!
# Lead desorption and the flux window in adsorption-controlled growth of PbTiO₃

PbTiO₃ grows from lead and titanium beams at fixed temperature T and oxygen pressure. The surface is in local equilibrium, the vapour is ideal, and all lead-bearing species stick. Excess lead leaves as PbO, Pb₂O₂, Pb₄O₄ and Pb atoms with Hertz–Knudsen fluxes. Their saturation pressures over solid PbO are p₁*, p₂*, p₄* and pM*.

At PbO activity x, the desorbing lead flux, in units of the PbO monomer flux at saturation, is (1 + sM)x + s2·x² + s4·x⁴. Here s2 = √2·p₂*/p₁*, s4 = 2·p₄*/p₁* and sM = √(m/mM)·pM*/p₁*, with m and mM the masses of PbO and Pb.

Single-phase growth requires z < x < 1, where z = exp(ΔG/RT) and ΔG < 0 is the molar free energy of PbO(s) + TiO₂(s) → PbTiO₃(s). The span of the window is the desorbing flux at x = 1 divided by that at x = z.
-/

open Real

namespace LeadDesorptionAndTheFluxWindow

/-- The derivative of the reduced desorbing lead flux with respect to the PbO activity x is 1 + sM + 2·s2·x + 4·s4·x³. -/
theorem lead_desorption_flux_deriv_activity (x sM s2 s4 : ℝ) (hx : 0 < x) (hsM : 0 < sM) (hs2 : 0 < s2) (hs4 : 0 < s4) :
    deriv (fun x ↦ (1 + sM) * x + s2 * x ^ 2 + s4 * x ^ 4) x = 1 + sM + 2 * s2 * x + 4 * s4 * x ^ 3 := by
  have hder : HasDerivAt (fun x ↦ (1 + sM) * x + s2 * x ^ 2 + s4 * x ^ 4) _ x :=
    (((hasDerivAt_id' _).const_mul (1 + sM)).fun_add (((hasDerivAt_id' _).fun_pow 2).const_mul s2)).fun_add (((hasDerivAt_id' _).fun_pow 4).const_mul s4)
  rw [hder.deriv]
  ring

/-- The ratio of the desorbing lead fluxes at activities 1 and z equals 1/z times the factor (1 + sM + s2 + s4)/(1 + sM + s2·z + s4·z³). -/
theorem flux_window_span_factorization (sM s2 s4 z : ℝ) (hsM : 0 < sM) (hs2 : 0 < s2) (hs4 : 0 < s4) (hz : 0 < z) :
    ((1 + sM) * 1 + s2 * 1 ^ 2 + s4 * 1 ^ 4) / ((1 + sM) * z + s2 * z ^ 2 + s4 * z ^ 4) = 1 / z * (1 + sM + s2 + s4) / (1 + sM + s2 * z + s4 * z ^ 3) := by
  field_simp

/-- With the dimer and tetramer coefficients set to zero, the expression for the span reduces to 1/z, whatever the positive coefficient sM of the Pb atoms. -/
theorem span_without_oligomers_eq_inv_lower_activity (sM z : ℝ) (hsM : 0 < sM) (hz : 0 < z) (hne : 1 + sM + 0 * z + 0 * z ^ 3 ≠ 0) :
    1 / z * (1 + sM + 0 + 0) / (1 + sM + 0 * z + 0 * z ^ 3) = 1 / z := by
  field_simp
  ring

/-- In the factor that multiplies 1/z in the span, the numerator minus the denominator equals s2·(1 − z) + s4·(1 − z³). -/
theorem span_factor_numerator_sub_denominator (sM s2 s4 z : ℝ) (hsM : 0 < sM) (hs2 : 0 < s2) (hs4 : 0 < s4) (hz : 0 < z) :
    1 + sM + s2 + s4 - (1 + sM + s2 * z + s4 * z ^ 3) = s2 * (1 - z) + s4 * (1 - z ^ 3) := by
  ring

end LeadDesorptionAndTheFluxWindow
